import Mathlib

/-!
# Linear loss and two-photon absorption of a light pulse in a silicon wire

A light pulse travels through a silicon wire and is weakened by linear loss and two-photon absorption. Its peak, followed at the group velocity, has the intensity I, which is the peak power divided by one effective mode area. The model is dI/dz = −a·I − b·I², with constant linear loss coefficient a > 0 and two-photon coefficient b > 0. Absorption by generated carriers, dispersion and any reshaping of the pulse not caused by the two loss terms are left out.

Here z is the distance from the entrance, w is the peak intensity just inside the entrance, and Iz is the peak intensity at z. For a wire of length L, the peak intensity just before the exit is w/(ca + cb·w), with ca = exp(a·L) and cb = b·(exp(a·L) − 1)/a.
-/

open Real

namespace LinearLossAndTwoPhotonAbsorption

/-- The peak intensity I(z) = w·exp(−a·z)/(1 + b·w·(1 − exp(−a·z))/a) satisfies dI/dz = −a·I − b·I² at any distance z > 0. -/
theorem intensity_satisfies_loss_equation (z a b w Iz : ℝ) (hz : 0 < z) (ha : 0 < a) (hb : 0 < b) (hw : 0 < w)
    (hne : 1 + b * w * (1 - exp ((-a) * z)) / a ≠ 0)
    (eIz : Iz = w * exp ((-a) * z) / (1 + b * w * (1 - exp ((-a) * z)) / a)) :
    deriv (fun z ↦ w * exp ((-a) * z) / (1 + b * w * (1 - exp ((-a) * z)) / a)) z = (-a) * Iz - b * Iz ^ 2 := by
  subst eIz
  have hder : HasDerivAt (fun z ↦ w * exp ((-a) * z) / (1 + b * w * (1 - exp ((-a) * z)) / a)) _ z :=
    (((hasDerivAt_id' _).const_mul (-a)).exp.const_mul w).fun_div ((((((hasDerivAt_id' _).const_mul (-a)).exp.const_sub 1).const_mul (b * w)).div_const a).const_add 1) hne
  rw [hder.deriv]
  field_simp

/-- At z = 0, the expression for the peak intensity along the wire equals the entrance value w. -/
theorem intensity_at_entrance (a b w : ℝ) (ha : 0 < a) (hb : 0 < b) (hw : 0 < w)
    (hne : 1 + b * w * (1 - exp ((-a) * 0)) / a ≠ 0) :
    w * exp ((-a) * 0) / (1 + b * w * (1 - exp ((-a) * 0)) / a) = w := by
  norm_num

/-- The derivative of the output peak intensity w/(ca + cb·w) with respect to the input peak intensity w is ca/(ca + cb·w)². -/
theorem deriv_output_intensity_wrt_input_intensity (w ca cb : ℝ) (hw : 0 < w) (hca : 0 < ca) (hcb : 0 < cb) :
    deriv (fun w ↦ w / (ca + cb * w)) w = ca / (ca + cb * w) ^ 2 := by
  have hder : HasDerivAt (fun w ↦ w / (ca + cb * w)) _ w :=
    (hasDerivAt_id' _).fun_div (((hasDerivAt_id' _).const_mul cb).const_add ca) (by positivity)
  rw [hder.deriv]
  ring

end LinearLossAndTwoPhotonAbsorption
